import Mathlib

/-!
# The Hubbard atom at fixed occupation and temperature

A single orbital with no kinetic energy is in a Gibbs state at temperature τ = k_BT > 0, with on-site repulsion U′ and potential v. The empty state, the two singly occupied states and the doubly occupied state have weights 1, z, z, xz², where z = exp(−v/τ) and x = exp(−U′/τ). As U′ varies, v is adjusted to keep the mean occupation n = (2z + 2xz²)/(1 + 2z + xz²) fixed, with 0 < n < 2.

In the theorems, dd is the double occupancy D = ⟨n↑n↓⟩ and y is the ratio U′/τ. The probabilities of the four states are p₀ = 1 − n + D, p↑ = p↓ = n/2 − D and p₂ = D. The potential cancels in their ratio p₀p₂/(p↑p↓) = 4D(1 − n + D)/(n − 2D)² = x, which determines D.
-/

open Real

namespace TheHubbardAtomAtFixedOccupation

/-- The expression 4D(1 − n + D) − x(n − 2D)², obtained by clearing the denominator in the condition p₀p₂/(p↑p↓) = x, equals the quadratic 4(1 − x)D² + 4(1 − n + xn)D − xn². -/
theorem double_occupancy_condition_as_quadratic (n x dd : ℝ) (hn : 0 < n) (hx : 0 < x) (hdd : 0 < dd) :
    4 * dd * (1 - n + dd) - x * (n - 2 * dd) ^ 2 = 4 * (1 - x) * dd ^ 2 + 4 * (1 - n + x * n) * dd - x * n ^ 2 := by
  ring

/-- At x = 1 (zero interaction), the double-occupancy expression xn²/[2(R + 1 − n + xn)], with R = √((1 − n)² + xn(2 − n)), equals n²/4. -/
theorem double_occupancy_formula_at_zero_interaction (n : ℝ) (hn : 0 < n) (hne : 2 * (√((1 - n) ^ 2 + 1 * n * (2 - n)) + 1 - n + 1 * n) ≠ 0) :
    1 * n ^ 2 / (2 * (√((1 - n) ^ 2 + 1 * n * (2 - n)) + 1 - n + 1 * n)) = n ^ 2 / 4 := by
  grind

/-- For y = U′/τ > 0, the potential v = −U′/2, for which z = exp(y/2), gives mean occupation 1. -/
theorem potential_minus_half_interaction_gives_half_filling (y : ℝ) (hy : 0 < y) :
    (2 * exp (y / 2) + 2 * exp (-y) * exp y) / (1 + 2 * exp (y / 2) + exp (-y) * exp y) = 1 := by
  simp only [Real.exp_add, Real.exp_sub, Real.exp_neg]
  field_simp
  ring

/-- At the non-interacting double occupancy D = n²/4, the sum 1/p₀ + 1/p₂ + 2/p↑ equals 16/[n²(2 − n)²], provided the denominators are nonzero. -/
theorem inverse_probability_sum_at_zero_interaction (n : ℝ) (hn : 0 < n) (hne : 1 - n + n ^ 2 / 4 ≠ 0) (hne1 : n / 2 - n ^ 2 / 4 ≠ 0)
    (hne2 : n ^ 2 * (2 - n) ^ 2 ≠ 0) :
    1 / (1 - n + n ^ 2 / 4) + 4 / n ^ 2 + 2 / (n / 2 - n ^ 2 / 4) = 16 / (n ^ 2 * (2 - n) ^ 2) := by
  grind

end TheHubbardAtomAtFixedOccupation
